import Mathlib

/-!
# Frequency shift of a probe under cross-phase modulation with walk-off

A pump pulse of power profile P travels rigidly along a lossless Kerr waveguide without group-velocity dispersion and modulates the phase of a weak, co-polarised probe. Here g is the nonlinear coefficient γ at the probe frequency, bp and bs are the inverse group velocities of pump and probe, and ds = bs − bp. The pump adds 2gP to the probe's wave number, so the probe's local wave-number offset K and angular-frequency offset Ω obey K = bs·Ω + 2gP(t − bp·z).

In the first theorem, z is position, t is time and the pump is Gaussian, P(u) = exp(−u²). In the second, z is the guide length, t is the entry time of a probe slice and the pump is Lorentzian, P(u) = 1/(1 + u²). The slice's exit phase is 2g/ds times the integral of P from t to t + ds·z.
-/

open Real

namespace FrequencyShiftOfAProbeUnder

/-- For the Gaussian pump, the frequency offset Ω = 2g[P(t − bs·z) − P(t − bp·z)]/(bs − bp) and the wave-number offset K = bs·Ω + 2gP(t − bp·z) satisfy the continuity equation for wave crests, ∂K/∂t = −∂Ω/∂z. This is stated for positive g, bp, bs, z and t with bs ≠ bp. -/
theorem gaussian_pump_frequency_lobes_satisfy_crest_continuity (g bp bs z t : ℝ) (hg : 0 < g) (hbp : 0 < bp) (hbs : 0 < bs) (hz : 0 < z) (ht : 0 < t)
    (hne : bs - bp ≠ 0) :
    deriv (fun t ↦ bs * 2 * g * (exp (-(t - bs * z) ^ 2) - exp (-(t - bp * z) ^ 2)) / (bs - bp) + 2 * g * exp (-(t - bp * z) ^ 2)) t = -deriv (fun z ↦ 2 * g * (exp (-(t - bs * z) ^ 2) - exp (-(t - bp * z) ^ 2)) / (bs - bp)) z := by
  have hder1 : HasDerivAt (fun t ↦ bs * 2 * g * (exp (-(t - bs * z) ^ 2) - exp (-(t - bp * z) ^ 2)) / (bs - bp) + 2 * g * exp (-(t - bp * z) ^ 2)) _ t :=
    ((((((hasDerivAt_id' _).sub_const (bs * z)).fun_pow 2).fun_neg.exp.fun_sub (((hasDerivAt_id' _).sub_const (bp * z)).fun_pow 2).fun_neg.exp).const_mul (bs * 2 * g)).div_const (bs - bp)).fun_add ((((hasDerivAt_id' _).sub_const (bp * z)).fun_pow 2).fun_neg.exp.const_mul (2 * g))
  have hder2 : HasDerivAt (fun z ↦ 2 * g * (exp (-(t - bs * z) ^ 2) - exp (-(t - bp * z) ^ 2)) / (bs - bp)) _ z :=
    ((((((hasDerivAt_id' _).const_mul bs).const_sub t).fun_pow 2).fun_neg.exp.fun_sub ((((hasDerivAt_id' _).const_mul bp).const_sub t).fun_pow 2).fun_neg.exp).const_mul (2 * g)).div_const (bs - bp)
  rw [hder1.deriv, hder2.deriv]
  field_simp
  ring

/-- For the Lorentzian pump and positive g, ds, z and t, the exit phase φ = 2g[arctan(t + ds·z) − arctan t]/ds gives the frequency shift −∂φ/∂t = 2g[P(t) − P(t + ds·z)]/ds. -/
theorem lorentzian_pump_frequency_shift_from_exit_phase (g ds z t : ℝ) (hg : 0 < g) (hds : 0 < ds) (hz : 0 < z) (ht : 0 < t) :
    -deriv (fun t ↦ 2 * g * (arctan (t + ds * z) - arctan t) / ds) t = 2 * g * (1 / (1 + t ^ 2) - 1 / (1 + (t + ds * z) ^ 2)) / ds := by
  have hder : HasDerivAt (fun t ↦ 2 * g * (arctan (t + ds * z) - arctan t) / ds) _ t :=
    ((((hasDerivAt_id' _).add_const (ds * z)).arctan.fun_sub (hasDerivAt_id' _).arctan).const_mul (2 * g)).div_const ds
  rw [hder.deriv]
  ring

end FrequencyShiftOfAProbeUnder
